import Mathlib

/-!
# Vacancies and self-interstitials after recombination in a crystal pulled from its melt

A crystal is pulled from its melt at rate v; z is the distance from the interface. Vacancies and self-interstitials move with the crystal, diffuse (constant diffusivities dv and di, respectively) and recombine in pairs. The state is steady; a concentration C with diffusivity D has flux v·C − D·dC/dz. Temperature obeys 1/T = 1/tm + g·z/tm², with melting point tm and interface gradient magnitude g. Equilibrium concentrations follow Arrhenius laws with formation energies enV, enI (kk is Boltzmann's constant). The interface has the equilibrium concentrations cv, ci, with de = cv − ci > 0. Fast recombination keeps the concentration product at its equilibrium value cv·ci·exp(−2z/ell), defining the length ell. xx is v/g; xc is its critical value, where neither species survives. Approximating both interface gradients by those of profiles proportional to exp(−z/ell) gives the residual vacancy-minus-interstitial concentration de·(1 − xc/xx).
-/

open Real

namespace VacanciesAndSelfInterstitialsAfterRecombination

/-- For the profile 1/T = 1/tm + g·z/tm², the temperature gradient dT/dz at the interface z = 0 is −g. -/
theorem temperature_gradient_at_interface (g tm : ℝ) (hg : 0 < g) (htm : 0 < tm) (hne : 1 / tm + g * 0 / tm ^ 2 ≠ 0) :
    deriv (fun z ↦ 1 / (1 / tm + g * z / tm ^ 2)) 0 = -g := by
  have hder : HasDerivAt (fun z ↦ 1 / (1 / tm + g * z / tm ^ 2)) _ 0 :=
    (hasDerivAt_const _ 1).fun_div ((((hasDerivAt_id' _).const_mul g).div_const (tm ^ 2)).const_add (1 / tm)) (by positivity)
  rw [hder.deriv]
  field_simp
  ring

/-- The Arrhenius exponent −(enV + enI)/kk · (1/T − 1/tm) of the concentration product has the constant derivative −2/ell with respect to z, where ell = kk·tm²/(g·E) and E = (enV + enI)/2 is the mean formation energy. -/
theorem slope_of_concentration_product_exponent (z g tm kk enV enI : ℝ) (hz : 0 < z) (hg : 0 < g) (htm : 0 < tm) (hkk : 0 < kk)
    (henV : 0 < enV) (henI : 0 < enI) :
    deriv (fun z ↦ (-(enV + enI)) / kk * (1 / tm + g * z / tm ^ 2 - 1 / tm)) z = (-2) / (kk * tm ^ 2 / (g * (enV + enI) / 2)) := by
  have hder : HasDerivAt (fun z ↦ (-(enV + enI)) / kk * (1 / tm + g * z / tm ^ 2 - 1 / tm)) _ z :=
    (((((hasDerivAt_id' _).const_mul g).div_const (tm ^ 2)).const_add (1 / tm)).sub_const (1 / tm)).const_mul ((-(enV + enI)) / kk)
  rw [hder.deriv]
  field_simp

/-- For the trial profiles cv·exp(−z/ell) and ci·exp(−z/ell), the vacancy flux minus the self-interstitial flux equals (v·(cv − ci) − (di·ci − dv·cv)/ell)·exp(−z/ell). -/
theorem flux_difference_of_exponential_profiles (z ell v cv ci dv di : ℝ) (hz : 0 < z) (hell : 0 < ell) (hv : 0 < v) (hcv : 0 < cv)
    (hci : 0 < ci) (hdv : 0 < dv) (hdi : 0 < di) :
    v * cv * exp ((-z) / ell) - dv * deriv (fun z ↦ cv * exp ((-z) / ell)) z - v * ci * exp ((-z) / ell) + di * deriv (fun z ↦ ci * exp ((-z) / ell)) z = (v * (cv - ci) - (di * ci - dv * cv) / ell) * exp ((-z) / ell) := by
  have hder1 : HasDerivAt (fun z ↦ cv * exp ((-z) / ell)) _ z :=
    ((hasDerivAt_id' _).fun_neg.div_const ell).exp.const_mul cv
  have hder2 : HasDerivAt (fun z ↦ ci * exp ((-z) / ell)) _ z :=
    ((hasDerivAt_id' _).fun_neg.div_const ell).exp.const_mul ci
  rw [hder1.deriv, hder2.deriv]
  ring

/-- With cv = ci + de and the critical pull rate v = (di·ci − dv·cv)/(ell·de), the profiles cv·exp(−z/ell) and ci·exp(−z/ell) carry equal vacancy and self-interstitial fluxes at every z > 0. -/
theorem fluxes_equal_at_critical_pull_rate (z ell ci de dv di : ℝ) (hz : 0 < z) (hell : 0 < ell) (hci : 0 < ci) (hde : 0 < de)
    (hdv : 0 < dv) (hdi : 0 < di) :
    (di * ci - dv * (ci + de)) / (ell * de) * (ci + de) * exp ((-z) / ell) - dv * deriv (fun z ↦ (ci + de) * exp ((-z) / ell)) z = (di * ci - dv * (ci + de)) / (ell * de) * ci * exp ((-z) / ell) - di * deriv (fun z ↦ ci * exp ((-z) / ell)) z := by
  have hder1 : HasDerivAt (fun z ↦ (ci + de) * exp ((-z) / ell)) _ z :=
    ((hasDerivAt_id' _).fun_neg.div_const ell).exp.const_mul (ci + de)
  have hder2 : HasDerivAt (fun z ↦ ci * exp ((-z) / ell)) _ z :=
    ((hasDerivAt_id' _).fun_neg.div_const ell).exp.const_mul ci
  rw [hder1.deriv, hder2.deriv]
  field_simp
  ring

/-- The interface vacancy concentration ci + de minus the approximate residual de·(1 − xc/xx) equals ci + de·xc/xx. -/
theorem interface_vacancy_concentration_minus_residual (ci de xx xc : ℝ) (hci : 0 < ci) (hde : 0 < de) (hxx : 0 < xx) (hxc : 0 < xc) :
    ci + de - de * (1 - xc / xx) = ci + de * xc / xx := by
  ring

end VacanciesAndSelfInterstitialsAfterRecombination
